import Mathlib

/-!
# Effective stress on threading dislocations and lattice plane count in a linearly graded buffer

A zinc-blende layer grows on a (001) substrate. Its tensile misfit is fs·zz at height zz, with constant gradient fs. Threading dislocations run from the surface down to depth ww and leave misfit lines behind as they glide. The cap above their feet has biaxial modulus Ms and an elastic strain rising from zero with slope fs. A misfit line costs energy Gs per unit length; bs is the in-plane Burgers vector component normal to that line. The glide force on a thread is bs·Ms·fs·ww²/2. The effective stress is this force minus Gs, divided by bs·ww.

The body below the feet has no elastic strain, so its {220} planes normal to the growth plane have spacing ds·exp(−fs·zz), where ds is their spacing at height zero. All quantities are taken positive.
-/

open Real

namespace EffectiveStressOnThreadingDislocationsAnd

/-- The effective stress Ms·fs·ww/2 − Gs/(bs·ww) equals (Ms·fs/2)·(ww − w_c²/ww), where w_c² stands for 2·Gs/(Ms·fs·bs), the square of the critical cap thickness. -/
theorem effective_stress_in_terms_of_critical_thickness (ww Ms fs bs Gs : ℝ) (hww : 0 < ww) (hMs : 0 < Ms) (hfs : 0 < fs) (hbs : 0 < bs)
    (hGs : 0 < Gs) :
    Ms * fs * ww / 2 - Gs / (bs * ww) = Ms * fs / 2 * (ww - 2 * Gs / (Ms * fs * bs) / ww) := by
  field_simp

/-- The number of lattice planes per unit width, 1/(ds·exp(−fs·zz)), has a derivative with respect to the height zz equal to the misfit gradient fs divided by the local plane spacing. -/
theorem planes_per_width_increase_at_misfit_gradient_over_spacing (zz fs ds : ℝ) (hzz : 0 < zz) (hfs : 0 < fs) (hds : 0 < ds) :
    deriv (fun zz ↦ 1 / (ds * exp ((-fs) * zz))) zz = fs / (ds * exp ((-fs) * zz)) := by
  have hder : HasDerivAt (fun zz ↦ 1 / (ds * exp ((-fs) * zz))) _ zz :=
    (hasDerivAt_const _ 1).fun_div (((hasDerivAt_id' _).const_mul (-fs)).exp.const_mul ds) (by positivity)
  rw [hder.deriv]
  field_simp
  ring

end EffectiveStressOnThreadingDislocationsAnd
